import Mathlib

/-!
# Electron density and flux at the lower edge of an illuminated neutral silicon layer

A neutral p-type silicon layer lies between the depletion regions of two stacked junctions. Light of one wavelength crosses it once, downward, and each absorbed photon creates one electron–hole pair. In the one-dimensional steady state, electrons move only by diffusion, without recombination, and their light-induced excess density is taken as zero at both edges.

Here a is the absorption coefficient, d the layer thickness, D the electron diffusion coefficient, P the photon flux entering the layer at its upper edge (per area and time), and s the depth below that edge. The excess electron density is n(s) = P/(a·D) · (1 − exp(−a·s) − (s/d)·(1 − exp(−a·d))). Jdown is the electron flux leaving through the lower edge, counted positive downward, with the value P·((1 − exp(−a·d))/(a·d) − exp(−a·d)).
-/

open Real

namespace ElectronDensityAndFluxAtThe

/-- The excess electron density n(s) is zero at the lower edge of the layer, s = d. -/
theorem excess_density_zero_at_lower_edge (a d D P : ℝ) (ha : 0 < a) (hd : 0 < d) (hD : 0 < D) (hP : 0 < P) :
    P / (a * D) * (1 - exp ((-a) * d) - d / d * (1 - exp ((-a) * d))) = 0 := by
  field_simp
  ring

/-- For the density n(s), the downward diffusion flux −D·dn/ds at the lower edge s = d equals Jdown. -/
theorem diffusion_flux_at_lower_edge (a d D P Jdown : ℝ) (ha : 0 < a) (hd : 0 < d) (hD : 0 < D) (hP : 0 < P)
    (eJdown : Jdown = P * ((1 - exp ((-a) * d)) / (a * d) - exp ((-a) * d))) :
    (-D) * deriv (fun s ↦ P / (a * D) * (1 - exp ((-a) * s) - s / d * (1 - exp ((-a) * d)))) d = Jdown := by
  subst eJdown
  have hder : HasDerivAt (fun s ↦ P / (a * D) * (1 - exp ((-a) * s) - s / d * (1 - exp ((-a) * d)))) _ d :=
    ((((hasDerivAt_id' _).const_mul (-a)).exp.const_sub 1).fun_sub (((hasDerivAt_id' _).div_const d).mul_const (1 - exp ((-a) * d)))).const_mul (P / (a * D))
  rw [hder.deriv]
  field_simp
  ring

end ElectronDensityAndFluxAtThe
